import Mathlib

/-!
# Copper carry-over in a sulfuric acid still with and without bleed

A well-mixed still of constant liquid mass is fed with sulfuric acid containing dissolved copper. The product is condensed vapour plus entrained pot liquid; the walls neither release nor take up copper. The constant q is the copper mass fraction of the product divided by that of the pot liquid. For operation without bleed, starting with a pot full of feed, th is the feed mass supplied divided by the pot mass, and rt is the copper mass fraction of the product at th divided by that of the feed. For steady operation with bleed and involatile copper, bl is the fraction of the feed mass drawn off as liquid bleed, and en is the mass fraction of the product that is entrained pot liquid. The product-to-feed ratio of copper mass fractions is then en / (bl + (1 − bl)·en), with the short form en / bl.
-/

open Real

namespace CopperCarryOverInASulfuric

/-- Without bleed, the copper ratio rt = 1 − (1 − q)·exp(−q·th) has the derivative q·(1 − rt) with respect to th. -/
theorem deriv_copper_ratio_without_bleed (q th rt : ℝ) (hq : 0 < q) (hth : 0 < th) (ert : rt = 1 - (1 - q) * exp ((-q) * th)) :
    deriv (fun th ↦ 1 - (1 - q) * exp ((-q) * th)) th = q * (1 - rt) := by
  subst ert
  have hder : HasDerivAt (fun th ↦ 1 - (1 - q) * exp ((-q) * th)) _ th :=
    (((hasDerivAt_id' _).const_mul (-q)).exp.const_mul (1 - q)).const_sub 1
  rw [hder.deriv]
  ring

/-- At th = 0, the expression for the product-to-feed copper ratio without bleed equals q. -/
theorem initial_copper_ratio_without_bleed (q : ℝ) (hq : 0 < q) :
    1 - (1 - q) * exp ((-q) * 0) = q := by
  norm_num

/-- The short form en / bl exceeds the full steady-state copper ratio en / (bl + (1 − bl)·en) by the relative amount (1 − bl)·en / bl. -/
theorem relative_excess_of_short_form (bl en : ℝ) (hbl : 0 < bl) (hen : 0 < en) (hne : en / (bl + (1 - bl) * en) ≠ 0)
    (hne1 : bl + (1 - bl) * en ≠ 0) :
    en / bl / (en / (bl + (1 - bl) * en)) - 1 = (1 - bl) * en / bl := by
  field_simp
  ring

end CopperCarryOverInASulfuric
